import Mathlib

/-!
# Silver balance for primary Ag₃Sn in undercooled Sn–Ag solder

A molten Sn–Ag solder cap is undercooled, and Ag₃Sn may form by 3 Ag + Sn → Ag₃Sn before solid tin nucleates. The liquid is uniform, silver obeys Henry's law and tin Raoult's law, the compound is stoichiometric, and no matter enters or leaves the cap.

nA and nS are the amounts of silver and tin in the liquid. The mixing part of its Gibbs energy, divided by RT (gas constant times temperature), is nA·ln(nA/(nA + nS)) + nS·ln(nS/(nA + nS)). z is the liquid's silver mole fraction, and z³(1 − z) is the activity product for forming Ag₃Sn.

ca, cb and cq are the silver mass fractions of the starting alloy, the remaining liquid and Ag₃Sn, respectively. The mass fraction of the cap that is Ag₃Sn is f = (ca − cb)/(cq − cb).
-/

open Real

namespace SilverBalanceForPrimaryAgSn

/-- Three times the derivative of the mixing Gibbs energy over RT with respect to the amount of silver, plus its derivative with respect to the amount of tin, equals three times the logarithm of the silver mole fraction plus the logarithm of the tin mole fraction. -/
theorem mixing_potentials_of_three_silver_and_one_tin (nA nS : ℝ) (hnA : 0 < nA) (hnS : 0 < nS) :
    3 * deriv (fun nA ↦ nA * log (nA / (nA + nS)) + nS * log (nS / (nA + nS))) nA + deriv (fun nS ↦ nA * log (nA / (nA + nS)) + nS * log (nS / (nA + nS))) nS = 3 * log (nA / (nA + nS)) + log (nS / (nA + nS)) := by
  have hder1 : HasDerivAt (fun nA ↦ nA * log (nA / (nA + nS)) + nS * log (nS / (nA + nS))) _ nA :=
    ((hasDerivAt_id' _).fun_mul (((hasDerivAt_id' _).fun_div ((hasDerivAt_id' _).add_const nS) (by positivity)).log (by positivity))).fun_add ((((hasDerivAt_const _ nS).fun_div ((hasDerivAt_id' _).add_const nS) (by positivity)).log (by positivity)).const_mul nS)
  have hder2 : HasDerivAt (fun nS ↦ nA * log (nA / (nA + nS)) + nS * log (nS / (nA + nS))) _ nS :=
    ((((hasDerivAt_const _ nA).fun_div ((hasDerivAt_id' _).const_add nA) (by positivity)).log (by positivity)).const_mul nA).fun_add ((hasDerivAt_id' _).fun_mul (((hasDerivAt_id' _).fun_div ((hasDerivAt_id' _).const_add nA) (by positivity)).log (by positivity)))
  rw [hder1.deriv, hder2.deriv]
  field_simp
  ring

/-- The derivative of the activity product z³(1 − z) with respect to the silver mole fraction z is z²(3 − 4z). -/
theorem activity_product_derivative (z : ℝ) (hz : 0 < z) :
    deriv (fun z ↦ z ^ 3 * (1 - z)) z = z ^ 2 * (3 - 4 * z) := by
  have hder : HasDerivAt (fun z ↦ z ^ 3 * (1 - z)) _ z :=
    ((hasDerivAt_id' _).fun_pow 3).fun_mul ((hasDerivAt_id' _).const_sub 1)
  rw [hder.deriv]
  ring

/-- For cq ≠ cb, a mass fraction f = (ca − cb)/(cq − cb) of Ag₃Sn with silver content cq and a fraction 1 − f of liquid with silver content cb together have the starting silver content ca. -/
theorem lever_rule_conserves_silver (ca cb cq : ℝ) (hca : 0 < ca) (hcb : 0 < cb) (hcq : 0 < cq) (hne : cq - cb ≠ 0) :
    cq * (ca - cb) / (cq - cb) + cb * (1 - (ca - cb) / (cq - cb)) = ca := by
  field_simp
  ring

/-- For cq ≠ cb, the derivative of the Ag₃Sn mass fraction (ca − cb)/(cq − cb) with respect to the liquid's silver content cb is −(cq − ca)/(cq − cb)². -/
theorem compound_fraction_derivative_in_liquid_silver_content (ca cb cq : ℝ) (hca : 0 < ca) (hcb : 0 < cb) (hcq : 0 < cq) (hne : cq - cb ≠ 0)
    (hne1 : (cq - cb) ^ 2 ≠ 0) :
    deriv (fun cb ↦ (ca - cb) / (cq - cb)) cb = (-(cq - ca)) / (cq - cb) ^ 2 := by
  have hder : HasDerivAt (fun cb ↦ (ca - cb) / (cq - cb)) _ cb :=
    ((hasDerivAt_id' _).const_sub ca).fun_div ((hasDerivAt_id' _).const_sub cq) hne
  rw [hder.deriv]
  ring

end SilverBalanceForPrimaryAgSn
